import Mathlib

/-!
# Energy flux and temperature in a current-carrying metal contact

A metal contact carries a steady current. Ohm's and Fourier's laws hold, with the Wiedemann-Franz law κ/σ = Ls·T (κ thermal conductivity, σ electrical conductivity, T absolute temperature, Ls the constant Lorenz number). Current and heat pass only through two terminals. The total energy flux is the heat flux plus the potential φ times the current density; x and y are position coordinates.

For a uniform bar from x = −ell to x = ell with equal end temperatures, ka is the constant thermal conductivity, Jd the magnitude of the current density, and Tp the peak temperature.

For a contact of any shape, Vs is the voltage between the terminals, held at φ = +Vs/2 with temperature Ta and at φ = −Vs/2 with temperature Tb. The resulting temperature-potential relation is taken as given:
T² = (Ta²+Tb²)/2 + (Ta²−Tb²)φ/Vs + (Vs²/4−φ²)/Ls.
-/

open Real

namespace EnergyFluxAndTemperatureInA

/-- For the sample fields T = 1 + x²y, φ = sin x + y and σ = 2 + xy, with x, y > 0, the x-component of the total energy flux, −Ls·σT ∂T/∂x − φσ ∂φ/∂x, equals −σ ∂/∂x (Ls·T²/2 + φ²/2). -/
theorem energy_flux_as_single_gradient_for_sample_fields (x y Ls : ℝ) (hx : 0 < x) (hy : 0 < y) (hLs : 0 < Ls) :
    (-Ls) * (2 + x * y) * (1 + x ^ 2 * y) * deriv (fun x ↦ 1 + x ^ 2 * y) x - (sin x + y) * (2 + x * y) * deriv (fun x ↦ sin x + y) x = (-(2 + x * y)) * deriv (fun x ↦ Ls * (1 + x ^ 2 * y) ^ 2 / 2 + (sin x + y) ^ 2 / 2) x := by
  have hder1 : HasDerivAt (fun x ↦ 1 + x ^ 2 * y) _ x :=
    (((hasDerivAt_id' _).fun_pow 2).mul_const y).const_add 1
  have hder2 : HasDerivAt (fun x ↦ sin x + y) _ x :=
    (hasDerivAt_id' _).sin.add_const y
  have hder3 : HasDerivAt (fun x ↦ Ls * (1 + x ^ 2 * y) ^ 2 / 2 + (sin x + y) ^ 2 / 2) _ x :=
    (((((((hasDerivAt_id' _).fun_pow 2).mul_const y).const_add 1).fun_pow 2).const_mul Ls).div_const 2).fun_add ((((hasDerivAt_id' _).sin.add_const y).fun_pow 2).div_const 2)
  rw [hder1.deriv, hder2.deriv, hder3.deriv]
  ring

/-- For the bar's temperature profile T = Tp·cos(kx), with k = Jd·√Ls/ka, the heat flux −ka·dT/dx at the end x = ell equals half the product of Jd and the voltage across the bar, 2√Ls·Tp·sin(k·ell). -/
theorem bar_end_heat_flux_eq_half_power_per_area (Ls ka Jd Tp ell : ℝ) (hLs : 0 < Ls) (hka : 0 < ka) (hJd : 0 < Jd) (hTp : 0 < Tp)
    (hell : 0 < ell) :
    (-ka) * deriv (fun x ↦ Tp * cos (Jd * √Ls * x / ka)) ell = Jd * (2 * √Ls * Tp * sin (Jd * √Ls * ell / ka)) / 2 := by
  have hder : HasDerivAt (fun x ↦ Tp * cos (Jd * √Ls * x / ka)) _ ell :=
    (((hasDerivAt_id' _).const_mul (Jd * √Ls)).div_const ka).cos.const_mul Tp
  rw [hder.deriv]
  field_simp

/-- At the terminal potential φ = +Vs/2, the temperature-potential relation gives T² = Ta². -/
theorem temperature_sq_at_positive_terminal (Ls Ta Tb Vs : ℝ) (hLs : 0 < Ls) (hTa : 0 < Ta) (hTb : 0 < Tb) (hVs : 0 < Vs) :
    (Ta ^ 2 + Tb ^ 2) / 2 + (Ta ^ 2 - Tb ^ 2) * (Vs / 2) / Vs + (Vs ^ 2 / 4 - (Vs / 2) ^ 2) / Ls = Ta ^ 2 := by
  field_simp
  ring

/-- At the terminal potential φ = −Vs/2, the temperature-potential relation gives T² = Tb². -/
theorem temperature_sq_at_negative_terminal (Ls Ta Tb Vs : ℝ) (hLs : 0 < Ls) (hTa : 0 < Ta) (hTb : 0 < Tb) (hVs : 0 < Vs) :
    (Ta ^ 2 + Tb ^ 2) / 2 + (Ta ^ 2 - Tb ^ 2) * ((-Vs) / 2) / Vs + (Vs ^ 2 / 4 - ((-Vs) / 2) ^ 2) / Ls = Tb ^ 2 := by
  field_simp
  ring

/-- At the potential φ = Ls(Ta² − Tb²)/(2Vs), the temperature-potential relation gives T² = (Ta² + Tb²)/2 + Vs²/(4Ls) + Ls(Ta² − Tb²)²/(4Vs²). -/
theorem temperature_sq_at_stationary_potential (Ls Ta Tb Vs : ℝ) (hLs : 0 < Ls) (hTa : 0 < Ta) (hTb : 0 < Tb) (hVs : 0 < Vs) :
    (Ta ^ 2 + Tb ^ 2) / 2 + (Ta ^ 2 - Tb ^ 2) * (Ls * (Ta ^ 2 - Tb ^ 2) / (2 * Vs)) / Vs + (Vs ^ 2 / 4 - (Ls * (Ta ^ 2 - Tb ^ 2) / (2 * Vs)) ^ 2) / Ls = (Ta ^ 2 + Tb ^ 2) / 2 + Vs ^ 2 / (4 * Ls) + Ls * (Ta ^ 2 - Tb ^ 2) ^ 2 / (4 * Vs ^ 2) := by
  field_simp
  ring

end EnergyFluxAndTemperatureInA
